import Mathlib

/-!
# Diffusion of AlCl₃ from the gap above an etching aluminium film

Aluminium etches uniformly in BCl₃/Cl₂ beneath a flat plate, and the product AlCl₃ diffuses sideways through the gap to the wafer edge. The state is steady and axisymmetric, the plate neither absorbs nor emits AlCl₃, and Fick's law holds with constant diffusion coefficient D. F is the number of AlCl₃ molecules emitted per unit film area and time, a the wafer radius, H the gap height, r the distance from the axis and z the height above the film.

Without convection, the height-averaged AlCl₃ number density is nbar at r and na at the edge. With convection, the consumption of 3/2 Cl₂ per AlCl₃ draws gas inward at height-averaged radial velocity u (outward positive). The total gas number density ng is then uniform, and the AlCl₃ mole fraction, taken as independent of height, is xs at r and xe at the edge.
-/

open Real

namespace DiffusionOfAlclFromTheGap

/-- For the AlCl₃ density field without convection, the upward diffusive flux at the film surface z = 0 equals the emission rate F. -/
theorem diffusive_flux_at_film_eq_emission (r a H D F na : ℝ) (hr : 0 < r) (ha : 0 < a) (hH : 0 < H) (hD : 0 < D) (hF : 0 < F)
    (hna : 0 < na) :
    (-D) * deriv (fun z ↦ na + F * (a ^ 2 - r ^ 2) / (4 * D * H) + F / (D * H) * ((H - z) ^ 2 / 2 - H ^ 2 / 6)) 0 = F := by
  have hder : HasDerivAt (fun z ↦ na + F * (a ^ 2 - r ^ 2) / (4 * D * H) + F / (D * H) * ((H - z) ^ 2 / 2 - H ^ 2 / 6)) _ 0 :=
    ((((((hasDerivAt_id' _).const_sub H).fun_pow 2).div_const 2).sub_const (H ^ 2 / 6)).const_mul (F / (D * H))).const_add (na + F * (a ^ 2 - r ^ 2) / (4 * D * H))
  rw [hder.deriv]
  field_simp
  ring

/-- The derivative of the same density field with respect to z vanishes at the upper plate, z = H. -/
theorem vertical_density_gradient_at_upper_plate_eq_zero (r a H D F na : ℝ) (hr : 0 < r) (ha : 0 < a) (hH : 0 < H) (hD : 0 < D) (hF : 0 < F)
    (hna : 0 < na) :
    deriv (fun z ↦ na + F * (a ^ 2 - r ^ 2) / (4 * D * H) + F / (D * H) * ((H - z) ^ 2 / 2 - H ^ 2 / 6)) H = 0 := by
  have hder : HasDerivAt (fun z ↦ na + F * (a ^ 2 - r ^ 2) / (4 * D * H) + F / (D * H) * ((H - z) ^ 2 / 2 - H ^ 2 / 6)) _ H :=
    ((((((hasDerivAt_id' _).const_sub H).fun_pow 2).div_const 2).sub_const (H ^ 2 / 6)).const_mul (F / (D * H))).const_add (na + F * (a ^ 2 - r ^ 2) / (4 * D * H))
  rw [hder.deriv]
  ring

/-- At any given height z in the gap, the AlCl₃ density of this field on the axis exceeds that at the wafer edge by F a²/(4DH). -/
theorem center_to_edge_density_difference (z a H D F na : ℝ) (hz : 0 < z) (ha : 0 < a) (hH : 0 < H) (hD : 0 < D) (hF : 0 < F)
    (hna : 0 < na) :
    na + F * (a ^ 2 - 0 ^ 2) / (4 * D * H) + F / (D * H) * ((H - z) ^ 2 / 2 - H ^ 2 / 6) - (na + F * (a ^ 2 - a ^ 2) / (4 * D * H) + F / (D * H) * ((H - z) ^ 2 / 2 - H ^ 2 / 6)) = F * a ^ 2 / (4 * D * H) := by
  ring

/-- At distance r from the axis, the AlCl₃ density at the film surface exceeds the height average nbar by FH/(3D). -/
theorem surface_density_excess_over_height_average (r a H D F na nbar : ℝ) (hr : 0 < r) (ha : 0 < a) (hH : 0 < H) (hD : 0 < D) (hF : 0 < F)
    (hna : 0 < na) (enbar : nbar = na + F * (a ^ 2 - r ^ 2) / (4 * D * H)) :
    na + F * (a ^ 2 - r ^ 2) / (4 * D * H) + F / (D * H) * ((H - 0) ^ 2 / 2 - H ^ 2 / 6) - nbar = F * H / (3 * D) := by
  subst enbar
  field_simp
  ring

/-- With the inward gas velocity u = −Fr/(4 ng H), the exponential mole fraction profile xs gives a total outward AlCl₃ flux, convective plus diffusive, of Fr/(2H). -/
theorem mole_fraction_profile_satisfies_flux_balance_with_inflow (r a H D F ng xe u xs : ℝ) (hr : 0 < r) (ha : 0 < a) (hH : 0 < H) (hD : 0 < D)
    (hF : 0 < F) (hng : 0 < ng) (hxe : 0 < xe) (eu : u = (-F) * r / (4 * ng * H))
    (exs : xs = (2 + xe) * exp (F * (a ^ 2 - r ^ 2) / (8 * D * H * ng)) - 2) :
    ng * xs * u - D * ng * deriv (fun r ↦ (2 + xe) * exp (F * (a ^ 2 - r ^ 2) / (8 * D * H * ng)) - 2) r = F * r / (2 * H) := by
  subst exs eu
  have hder : HasDerivAt (fun r ↦ (2 + xe) * exp (F * (a ^ 2 - r ^ 2) / (8 * D * H * ng)) - 2) _ r :=
    ((((((hasDerivAt_id' _).fun_pow 2).const_sub (a ^ 2)).const_mul F).div_const (8 * D * H * ng)).exp.const_mul (2 + xe)).sub_const 2
  rw [hder.deriv]
  field_simp
  ring

/-- At the wafer edge, r = a, the mole fraction profile with inward flow takes the value xe. -/
theorem mole_fraction_profile_at_edge (a H D F ng xe : ℝ) (ha : 0 < a) (hH : 0 < H) (hD : 0 < D) (hF : 0 < F) (hng : 0 < ng)
    (hxe : 0 < xe) :
    (2 + xe) * exp (F * (a ^ 2 - a ^ 2) / (8 * D * H * ng)) - 2 = xe := by
  norm_num

end DiffusionOfAlclFromTheGap
